import Mathlib

/-!
# Effective nitrogen fugacity of partly cracked ammonia

A nitride surface is in exchange equilibrium with NH₃ and H₂, while its exchange with gaseous N₂ is blocked. The gases are ideal. The effective nitrogen fugacity f is the fugacity of N₂ that would give the surface the same nitrogen chemical potential: f = Π²p_A²/p_H³, with p_A and p_H the partial pressures of NH₃ and H₂. Π is the equilibrium constant of NH₃ = ½N₂ + 3⁄2 H₂ times the standard pressure.

The feed is NH₃ and H₂ with ammonia mole fraction x. A fraction a of the ammonia has cracked in the gas, at total pressure P. With p_N the partial pressure of N₂, fexp is fP/Π² and Sexp is (P/Π)²f/p_N. The factors hexp and gexp are fexp and Sexp without their factor (1 − a)².
-/

open Real

namespace EffectiveNitrogenFugacityOfPartlyCracked

/-- The square of the NH₃ mole fraction divided by the cube of the H₂ mole fraction in the partly cracked gas equals the scaled effective fugacity fP/Π², written in terms of the feed composition and the cracked fraction. -/
theorem scaled_fugacity_from_mole_fractions (x a hexp fexp : ℝ) (hx : 0 < x) (ha : 0 < a) (hne : (1 - x + 3 * a * x / 2) ^ 3 ≠ 0)
    (hne1 : ((1 - x + 3 * a * x / 2) / (1 + a * x)) ^ 3 ≠ 0)
    (ehexp : hexp = x ^ 2 * (1 + a * x) / (1 - x + 3 * a * x / 2) ^ 3)
    (efexp : fexp = hexp * (1 - a) ^ 2) :
    (x * (1 - a) / (1 + a * x)) ^ 2 / ((1 - x + 3 * a * x / 2) / (1 + a * x)) ^ 3 = fexp := by
  subst efexp ehexp
  field_simp

/-- Dividing the scaled effective fugacity fP/Π² by the mole fraction of N₂ in the partly cracked gas gives the scaled ratio (P/Π)²f/p_N of effective fugacity to actual N₂ partial pressure. -/
theorem scaled_fugacity_div_nitrogen_mole_fraction (x a gexp Sexp hexp fexp : ℝ) (hx : 0 < x) (ha : 0 < a)
    (hne : a * (1 - x + 3 * a * x / 2) ^ 3 ≠ 0) (hne1 : (1 - x + 3 * a * x / 2) ^ 3 ≠ 0)
    (egexp : gexp = 2 * x * (1 + a * x) ^ 2 / (a * (1 - x + 3 * a * x / 2) ^ 3))
    (eSexp : Sexp = gexp * (1 - a) ^ 2)
    (ehexp : hexp = x ^ 2 * (1 + a * x) / (1 - x + 3 * a * x / 2) ^ 3)
    (efexp : fexp = hexp * (1 - a) ^ 2) :
    fexp / (a * x / (2 * (1 + a * x))) = Sexp := by
  subst efexp ehexp eSexp egexp
  field_simp

/-- For a feed of pure ammonia (x = 1), the scaled effective fugacity fP/Π² is 8(1 − a)²(1 + a)/(27a³), where a is the cracked fraction. -/
theorem scaled_fugacity_pure_ammonia_feed (a : ℝ) (ha : 0 < a) (hne : (1 - 1 + 3 * a * 1 / 2) ^ 3 ≠ 0) :
    1 ^ 2 * (1 + a * 1) / (1 - 1 + 3 * a * 1 / 2) ^ 3 * (1 - a) ^ 2 = 8 * (1 - a) ^ 2 * (1 + a) / (27 * a ^ 3) := by
  ring

end EffectiveNitrogenFugacityOfPartlyCracked
